import Mathlib

/-!
# Stepwise ionisation through a metastable level: the effective coefficient and its inference from three densities

A global model of a process discharge has uniform densities, a fixed ground-state density n_g, one metastable level and positive constant rate coefficients (frozen electron energy distribution). Electrons of density ne ionise ground-state atoms (coefficient kiz), excite them to the metastable level (kgm), ionise metastables (kmi) and quench them (kq); nw is the metastables' wall-loss frequency. The effective ionisation coefficient K_eff is the ion production per volume divided by ne·n_g. Its stepwise term has the saturation value ss = kgm·kmi/(kmi + kq) and the half-saturation density ncs = nw/(kmi + kq). To infer these, K_eff is sampled at the electron densities n₀/rs, n₀ and rs·n₀, where n₀ is the operating density, and xs = ncs/n₀. The differences are A = K_eff(n₀) − K_eff(n₀/rs) and B = K_eff(rs·n₀) − K_eff(n₀), with ratio R = B/A.
-/

open Real

namespace StepwiseIonisationThroughAMetastableLevel

/-- The ratio of metastable to ground-state density kgm·ne/((kmi + kq)·ne + nw) satisfies the steady balance: losses by ionisation, quenching and the wall together equal the excitation kgm·ne per ground-state atom. -/
theorem metastable_fraction_satisfies_steady_balance (kgm kmi kq nw ne : ℝ) (hkgm : 0 < kgm) (hkmi : 0 < kmi) (hkq : 0 < kq) (hnw : 0 < nw)
    (hne : 0 < ne) :
    (kmi + kq) * ne * (kgm * ne / ((kmi + kq) * ne + nw)) + nw * (kgm * ne / ((kmi + kq) * ne + nw)) = kgm * ne := by
  field_simp

/-- With the steady metastable density, direct ionisation and ionisation of metastables add up to K_eff = kiz + kgm·kmi/(kmi + kq + nw/ne). -/
theorem effective_ionisation_coefficient_in_steady_state (kiz kgm kmi kq nw ne : ℝ) (hkiz : 0 < kiz) (hkgm : 0 < kgm) (hkmi : 0 < kmi)
    (hkq : 0 < kq) (hnw : 0 < nw) (hne : 0 < ne) :
    kiz + kmi * kgm * ne / ((kmi + kq) * ne + nw) = kiz + kgm * kmi / (kmi + kq + nw / ne) := by
  field_simp

/-- The stepwise term of K_eff equals ss·ne/(ne + ncs), with ss = kgm·kmi/(kmi + kq) and ncs = nw/(kmi + kq). -/
theorem stepwise_term_in_saturation_form (kgm kmi kq nw ne : ℝ) (hkgm : 0 < kgm) (hkmi : 0 < kmi) (hkq : 0 < kq) (hnw : 0 < nw)
    (hne : 0 < ne) :
    kgm * kmi / (kmi + kq + nw / ne) = kgm * kmi / (kmi + kq) * ne / (ne + nw / (kmi + kq)) := by
  field_simp

/-- The stepwise term at n₀ minus its value at n₀/rs is A = ss·xs·(rs − 1)/((1 + xs)(1 + rs·xs)). -/
theorem first_difference_of_stepwise_term (ss xs rs : ℝ) (hss : 0 < ss) (hxs : 0 < xs) (hrs : 0 < rs) :
    ss / (1 + xs) - ss * (1 / rs) / (1 / rs + xs) = ss * xs * (rs - 1) / ((1 + xs) * (1 + rs * xs)) := by
  field_simp
  ring

/-- The stepwise term at rs·n₀ minus its value at n₀ is B = ss·xs·(rs − 1)/((1 + xs)(rs + xs)). -/
theorem second_difference_of_stepwise_term (ss xs rs : ℝ) (hss : 0 < ss) (hxs : 0 < xs) (hrs : 0 < rs) :
    ss * rs / (rs + xs) - ss / (1 + xs) = ss * xs * (rs - 1) / ((1 + xs) * (rs + xs)) := by
  field_simp
  ring

/-- From the ratio R = (1 + rs·xs)/(rs + xs), the half-saturation density in units of n₀ is recovered as xs = (rs·R − 1)/(rs − R), provided R ≠ rs. -/
theorem half_saturation_density_from_difference_ratio (xs rs : ℝ) (hxs : 0 < xs) (hrs : 0 < rs) (hne : rs - (1 + rs * xs) / (rs + xs) ≠ 0) :
    (rs * (1 + rs * xs) / (rs + xs) - 1) / (rs - (1 + rs * xs) / (rs + xs)) = xs := by
  grind

/-- At fixed rs, the ratio R = (1 + rs·xs)/(rs + xs) has the logarithmic derivative d ln R/d ln xs = (rs² − 1)·xs/((1 + rs·xs)(rs + xs)). -/
theorem logarithmic_sensitivity_of_difference_ratio (xs rs : ℝ) (hxs : 0 < xs) (hrs : 0 < rs) :
    xs * deriv (fun xs ↦ log ((1 + rs * xs) / (rs + xs))) xs = (rs ^ 2 - 1) * xs / ((1 + rs * xs) * (rs + xs)) := by
  have hder : HasDerivAt (fun xs ↦ log ((1 + rs * xs) / (rs + xs))) _ xs :=
    ((((hasDerivAt_id' _).const_mul rs).const_add 1).fun_div ((hasDerivAt_id' _).const_add rs) (by positivity)).log (by positivity)
  rw [hder.deriv]
  field_simp
  ring

/-- For a scan centred on ncs (xs = 1) with rs ≠ 1, the expression (rs² + 1 + rs·(xs + 1/xs))/(rs² − 1), the first-order gain from the relative error of R to that of ncs, equals (rs + 1)/(rs − 1). -/
theorem error_gain_of_centred_scan (rs : ℝ) (hrs : 0 < rs) (hne : rs ^ 2 - 1 ≠ 0) (hne1 : rs - 1 ≠ 0) :
    (rs ^ 2 + 1 + rs * (1 + 1 / 1)) / (rs ^ 2 - 1) = (rs + 1) / (rs - 1) := by
  field_simp
  ring

/-- At fixed ne and ss, the derivative of the stepwise term ss·ne/(ne + ncs) with respect to ncs is −ss·ne/(ne + ncs)². -/
theorem stepwise_term_derivative_in_half_saturation_density (ne ss ncs : ℝ) (hne : 0 < ne) (hss : 0 < ss) (hncs : 0 < ncs) :
    deriv (fun ncs ↦ ss * ne / (ne + ncs)) ncs = (-ss) * ne / (ne + ncs) ^ 2 := by
  have hder : HasDerivAt (fun ncs ↦ ss * ne / (ne + ncs)) _ ncs :=
    (hasDerivAt_const _ (ss * ne)).fun_div ((hasDerivAt_id' _).const_add ne) (by positivity)
  rw [hder.deriv]
  ring

/-- The fraction f = 1/(1 + xs) of its saturation value that the stepwise term reaches at n₀ obeys xs·df/dxs = −f·(1 − f). -/
theorem sensitivity_of_saturation_fraction (xs : ℝ) (hxs : 0 < xs) :
    xs * deriv (fun xs ↦ 1 / (1 + xs)) xs = (-(1 / (1 + xs))) * (1 - 1 / (1 + xs)) := by
  have hder : HasDerivAt (fun xs ↦ 1 / (1 + xs)) _ xs :=
    (hasDerivAt_const _ 1).fun_div ((hasDerivAt_id' _).const_add 1) (by positivity)
  rw [hder.deriv]
  field_simp
  ring

end StepwiseIonisationThroughAMetastableLevel
